import Mathlib

/-!
# The emptying front of electron traps: derivatives of the survival probability and the recovery kernel

Electrons trapped under the gate of a field-effect transistor raise its threshold voltage, which recovers as the traps empty. The traps are independent and capture no electrons after filling. A trap with activation energy E emits at the constant rate 1/τ = ν·exp(−E/kT), where ν is a prefactor common to all traps and kT is the thermal energy.

At time t > 0 after filling, the variable u = (E − E₀)/kT is the activation energy measured from E₀ = kT·ln(νt) in units of kT, so exp(−u) = t/τ. An initially filled trap is still filled with probability G(u) = exp(−exp(−u)). The recovery kernel g(u) = exp(−u − exp(−u)) weights the initial energy density of filled traps in the loss of trapped electrons per unit of ln t. Both derivatives below are taken with respect to u.
-/

open Real

namespace TheEmptyingFrontOfElectronTraps

/-- The derivative of the survival probability G(u) = exp(−exp(−u)) with respect to the reduced activation energy u is the recovery kernel g(u) = exp(−u − exp(−u)). -/
theorem survival_probability_deriv_eq_kernel (u : ℝ) :
    deriv (fun u ↦ exp (-exp (-u))) u = exp ((-u) - exp (-u)) := by
  have hder : HasDerivAt (fun u ↦ exp (-exp (-u))) _ u :=
    (hasDerivAt_id' _).fun_neg.exp.fun_neg.exp
  rw [hder.deriv]
  simp only [Real.exp_add, Real.exp_sub, Real.exp_neg]
  field_simp

/-- The derivative of the recovery kernel g(u) = exp(−u − exp(−u)) with respect to the reduced activation energy u is (exp(−u) − 1)·g(u). -/
theorem kernel_deriv_eq_exp_neg_sub_one_mul_kernel (u : ℝ) :
    deriv (fun u ↦ exp ((-u) - exp (-u))) u = (exp (-u) - 1) * exp ((-u) - exp (-u)) := by
  have hder : HasDerivAt (fun u ↦ exp ((-u) - exp (-u))) _ u :=
    ((hasDerivAt_id' _).fun_neg.fun_sub (hasDerivAt_id' _).fun_neg.exp).exp
  rw [hder.deriv]
  ring

end TheEmptyingFrontOfElectronTraps
